import Mathlib

/-!
# Leakage and contrast in interleaved exposures

A resist film lies under a reversible contrast layer and is exposed n times to parallel lines of period pp and width ww. The layer is fully reset before each exposure, and the pattern is shifted by pp/n from one exposure to the next. Each exposure gives dose 1 to its own lines and the leakage dose q, with 0 < q < 1, everywhere else. Doses add, and lines of different exposures do not overlap. A line then ends with the dose 1 + (n − 1)q and a space between lines with nq. The contrast is the difference of these two doses divided by their sum, (1 − q)/(1 + (2n − 1)q). The symbol v stands for a prescribed value of this contrast, with 0 < v < 1.
-/

open Real

namespace LeakageAndContrastInInterleavedExposures

/-- The dose over one period pp, per unit length of line, is the same whether it is summed over the lines and spaces of the finished pattern or over the n exposures. -/
theorem dose_by_place_eq_dose_by_exposure (q n pp ww : ℝ) (hq : 0 < q) (hn : 0 < n) (hpp : 0 < pp) (hww : 0 < ww) :
    n * ww * (1 + (n - 1) * q) + (pp - n * ww) * n * q = n * (ww + q * (pp - ww)) := by
  ring

/-- The reciprocal of the contrast after n exposures equals 1 + 2nq/(1 − q), which is linear in n. -/
theorem reciprocal_contrast_linear_in_exposures (q n : ℝ) (hq : 0 < q) (hn : 0 < n) (hne : 1 - q ≠ 0) :
    (1 + (2 * n - 1) * q) / (1 - q) = 1 + 2 * n * q / (1 - q) := by
  field_simp
  ring

/-- If the leakage dose is (1 − v)/(1 + (2n − 1)v), the contrast after n exposures is exactly v. -/
theorem contrast_at_leakage_for_prescribed_contrast (v n : ℝ) (hv : 0 < v) (hn : 0 < n)
    (hne : 1 + (2 * n - 1) * ((1 - v) / (1 + (2 * n - 1) * v)) ≠ 0)
    (hne1 : 1 + (2 * n - 1) * v ≠ 0) :
    (1 - (1 - v) / (1 + (2 * n - 1) * v)) / (1 + (2 * n - 1) * ((1 - v) / (1 + (2 * n - 1) * v))) = v := by
  grind

end LeakageAndContrastInInterleavedExposures
